import Mathlib

/-!
# Confidence limits for the intraclass correlation in a wafer gauge study

Each of p silicon wafers is measured n times (p, n ≥ 2). A reading is a fixed mean plus independent, zero-mean normal wafer and repeat terms, with variances sP and sE respectively. The intraclass correlation is ρ = sP/(sP+sE). Define θ = 1+n·sP/sE and g(t) = (t−1)/(t+n−1). Let F₀ be the ratio of the between-wafer to the within-wafer mean square. It is taken as given that F₀/θ follows the F distribution with p−1 and p(n−1) degrees of freedom. With u and w its quantiles at cumulative probabilities α/2 and 1−α/2, the lower and upper confidence limits for ρ are ρ_L = g(F₀/w) and ρ_U = g(F₀/u).

In the first two theorems m is n, and in the second t is the argument of g. In the third, m is n−1 and t is F₀.
-/

open Real

namespace ConfidenceLimitsForTheIntraclassCorrelation

/-- For positive variances and m = n repeats, g evaluated at θ = 1 + n·sP/sE equals the intraclass correlation sP/(sP + sE). -/
theorem g_of_theta_eq_intraclass_correlation (m sP sE : ℝ) (hm : 0 < m) (hsP : 0 < sP) (hsE : 0 < sE)
    (hne : 1 + m * sP / sE + m - 1 ≠ 0) :
    (1 + m * sP / sE - 1) / (1 + m * sP / sE + m - 1) = sP / (sP + sE) := by
  grind

/-- With m = n repeats, the derivative of g(t) = (t − 1)/(t + n − 1) with respect to t is n/(t + n − 1)², for t > 0 and a nonzero denominator. -/
theorem derivative_of_correlation_map_g (t m : ℝ) (ht : 0 < t) (hm : 0 < m) (hne : t + m - 1 ≠ 0) (hne1 : (t + m - 1) ^ 2 ≠ 0) :
    deriv (fun t ↦ (t - 1) / (t + m - 1)) t = m / (t + m - 1) ^ 2 := by
  have hder : HasDerivAt (fun t ↦ (t - 1) / (t + m - 1)) _ t :=
    ((hasDerivAt_id' _).sub_const 1).fun_div (((hasDerivAt_id' _).add_const m).sub_const 1) hne
  rw [hder.deriv]
  ring

/-- With m = n − 1, mean-square ratio t = F₀ and quantiles u and w all positive, the difference between the confidence limits is ρ_U − ρ_L = n·F₀·(w − u)/[(F₀ + (n − 1)u)(F₀ + (n − 1)w)]. -/
theorem width_of_intraclass_correlation_interval (t m u w : ℝ) (ht : 0 < t) (hm : 0 < m) (hu : 0 < u) (hw : 0 < w) :
    (t / u - 1) / (t / u + m) - (t / w - 1) / (t / w + m) = (m + 1) * t * (w - u) / ((t + m * u) * (t + m * w)) := by
  field_simp
  ring

end ConfidenceLimitsForTheIntraclassCorrelation
